import Mathlib

/-!
# Steady States of Film-Limited Growth with Self-Inhibited Surface Kinetics

A precursor reaches a growing surface through a film at the rate h(C_b − C_s) and is consumed there at the rate r = k C_s/(1 + K C_s)². C_b and C_s are its concentrations in the bulk gas and at the surface, h is the film coefficient, and k and K are positive constants of the rate law. The system is isothermal and at steady state, with C_b fixed.

In the theorems, u = K C_s is the scaled surface concentration, U = K C_b the scaled bulk concentration, D = k/h the ratio of surface to transport coefficient, and w = 1 + u. Equating supply and consumption gives the steady-state balance U − u = D u/(1 + u)². In terms of w, this becomes the steady-state cubic w³ − (U + 1)w² + D w − D = 0.
-/

open Real

namespace SteadyStatesOfFilmLimitedGrowth

/-- The derivative of the scaled consumption rate u/(1 + u)² with respect to the scaled surface concentration u is (1 − u)/(1 + u)³. -/
theorem deriv_scaled_consumption_rate (u : ℝ) (hu : 0 < u) :
    deriv (fun u ↦ u / (1 + u) ^ 2) u = (1 - u) / (1 + u) ^ 3 := by
  have hder : HasDerivAt (fun u ↦ u / (1 + u) ^ 2) _ u :=
    (hasDerivAt_id' _).fun_div (((hasDerivAt_id' _).const_add 1).fun_pow 2) (by positivity)
  rw [hder.deriv]
  field_simp
  ring

/-- Solved for D, the steady-state balance gives D = (U − u)(1 + u)²/u. The derivative of this expression with respect to u at fixed U is −(1 + u)(2u² − U u + U)/u². -/
theorem deriv_coefficient_ratio_at_steady_state (u U : ℝ) (hu : 0 < u) (hU : 0 < U) :
    deriv (fun u ↦ (U - u) * (1 + u) ^ 2 / u) u = (-(1 + u)) * (2 * u ^ 2 - U * u + U) / u ^ 2 := by
  have hder : HasDerivAt (fun u ↦ (U - u) * (1 + u) ^ 2 / u) _ u :=
    (((hasDerivAt_id' _).const_sub U).fun_mul (((hasDerivAt_id' _).const_add 1).fun_pow 2)).fun_div (hasDerivAt_id' _) (by positivity)
  rw [hder.deriv]
  ring

/-- With w = 1 + u, the left side of the steady-state cubic equals D u − (U − u)(1 + u)², which is consumption minus supply in the scaled balance, multiplied by (1 + u)². -/
theorem steady_state_cubic_eq_balance_difference (u U D : ℝ) (hu : 0 < u) (hU : 0 < U) (hD : 0 < D) :
    (1 + u) ^ 3 - (U + 1) * (1 + u) ^ 2 + D * (1 + u) - D = D * u - (U - u) * (1 + u) ^ 2 := by
  ring

/-- The discriminant of the steady-state cubic in w equals −D times the quadratic 4D² − (U² + 20U − 8)D + 4(U + 1)³. -/
theorem steady_state_cubic_discriminant_factorization (U D : ℝ) (hU : 0 < U) (hD : 0 < D) :
    (4 * ((U + 1) ^ 2 - 3 * D) ^ 3 - (2 * (U + 1) ^ 3 - 9 * (U + 1) * D + 27 * D) ^ 2) / 27 = (-D) * (4 * D ^ 2 - (U ^ 2 + 20 * U - 8) * D + 4 * (U + 1) ^ 3) := by
  ring

/-- The discriminant of the quadratic 4D² − (U² + 20U − 8)D + 4(U + 1)³ in D equals U(U − 8)³. -/
theorem discriminant_of_quadratic_in_coefficient_ratio (U : ℝ) (hU : 0 < U) :
    (U ^ 2 + 20 * U - 8) ^ 2 - (4 * (U + 1)) ^ 3 = U * (U - 8) ^ 3 := by
  ring

/-- For U = 8 and D = 27, the left side of the steady-state cubic is (w − 3)³. -/
theorem steady_state_cubic_is_perfect_cube_at_merging_point (w : ℝ) (hw : 0 < w) :
    w ^ 3 - 9 * w ^ 2 + 27 * w - 27 = (w - 3) ^ 3 := by
  ring

end SteadyStatesOfFilmLimitedGrowth
